import Mathlib

/-!
# Hamaker attraction of two spheres: cap area and the equal-sphere form

Two rigid, homogeneous spheres, such as CdSe nanocrystals in hexane, attract through additive pair energies −C/ℓ⁶ between units a distance ℓ apart. To sum these, sphere 1, of radius Ra, is sliced into caps at constant distance ll from an outside unit lying at distance rr from its centre. A cap of half-angle θ has area 2π·ll²(1 − cos θ), with cos θ given by the cosine rule.

For radii R₁, R₂, centre distance sc and Hamaker constant A, the summation yields the Hamaker energy, taken here as given:

U = −(A/6){2R₁R₂/[sc² − (R₁ + R₂)²] + 2R₁R₂/[sc² − (R₁ − R₂)²] + ln([sc² − (R₁ + R₂)²]/[sc² − (R₁ − R₂)²])}.

For equal spheres, x is the diameter divided by sc, so each radius is x·sc/2. The symbol fx denotes f(x) = [x²/(1 − x²) + x² + 2 ln(1 − x²)]/12.
-/

open Real

namespace HamakerAttractionOfTwoSpheresCap

/-- With cos θ = (ll² + rr² − Ra²)/(2·ll·rr) and all three lengths positive, the cap area 2π·ll²(1 − cos θ) equals π·ll·[Ra² − (rr − ll)²]/rr. -/
theorem cap_area_from_cosine_rule (Ra rr ll : ℝ) (hRa : 0 < Ra) (hrr : 0 < rr) (hll : 0 < ll) :
    2 * π * ll ^ 2 * (1 - (ll ^ 2 + rr ^ 2 - Ra ^ 2) / (2 * ll * rr)) = π * ll * (Ra ^ 2 - (rr - ll) ^ 2) / rr := by
  field_simp
  ring

/-- For two spheres of equal radius x·sc/2 at centre distance sc, with x and sc positive and the denominators nonzero, the Hamaker expression for U/A reduces to −f(x). -/
theorem hamaker_energy_for_equal_spheres (x sc fx : ℝ) (hx : 0 < x) (hsc : 0 < sc) (hne : 1 - x ^ 2 ≠ 0)
    (hne1 : sc ^ 2 - (x * sc / 2 + x * sc / 2) ^ 2 ≠ 0)
    (hne2 : sc ^ 2 - (x * sc / 2 - x * sc / 2) ^ 2 ≠ 0)
    (efx : fx = (x ^ 2 / (1 - x ^ 2) + x ^ 2 + 2 * log (1 - x ^ 2)) / 12) :
    (-(2 * (x * sc / 2) * (x * sc / 2) / (sc ^ 2 - (x * sc / 2 + x * sc / 2) ^ 2) + 2 * (x * sc / 2) * (x * sc / 2) / (sc ^ 2 - (x * sc / 2 - x * sc / 2) ^ 2) + log ((sc ^ 2 - (x * sc / 2 + x * sc / 2) ^ 2) / (sc ^ 2 - (x * sc / 2 - x * sc / 2) ^ 2)))) / 6 = -fx := by
  subst efx
  grind

end HamakerAttractionOfTwoSpheresCap
